import Mathlib

/-!
# Lowest electron level of a Dirac sphere in an infinite-gap medium

An electron in a sphere of radius R has the isotropic dispersion E² = Δ² + (ħvk)², where E is the energy from midgap, Δ > 0 half the gap, v the velocity and k the wave number. The surrounding medium has the same midgap energy and a mass term of the same sign, taken to infinity. For zero orbital number of the conduction-edge part, the level equation is j₀(kR) = √((E − Δ)/(E + Δ)) j₁(kR), with the spherical Bessel functions j₀ and j₁.

In the theorems, x is kR, or simply the argument of the Bessel functions; b1 is j₁(x) and rho is j₁(x)/j₀(x). The size parameters ER/(ħv) and ΔR/(ħv) are epar and mpar, given by the parametric solution epar = x(rho + 1/rho)/2 and mpar = x(rho − 1/rho)/2.
-/

open Real

namespace LowestElectronLevelOfADirac

/-- The ratio j₁(x)/j₀(x) equals (1 − x cot x)/x for x > 0 with sin x ≠ 0. -/
theorem bessel_ratio_eq_cotangent_form (x b1 rho : ℝ) (hx : 0 < x) (hne : sin x ≠ 0) (eb1 : b1 = sin x / x ^ 2 - cos x / x)
    (erho : rho = b1 * x / sin x) :
    rho = (1 - x * cos x / sin x) / x := by
  subst erho eb1
  field_simp

/-- The parametric expressions for the energy and the half-gap satisfy the dispersion relation in dimensionless form, epar² − mpar² = x². -/
theorem parametric_solution_satisfies_dispersion (x b1 rho epar mpar : ℝ) (hx : 0 < x) (hne : sin x ≠ 0) (hne1 : rho ≠ 0)
    (eb1 : b1 = sin x / x ^ 2 - cos x / x) (erho : rho = b1 * x / sin x)
    (eepar : epar = x * (rho + 1 / rho) / 2) (empar : mpar = x * (rho - 1 / rho) / 2) :
    epar ^ 2 - mpar ^ 2 = x ^ 2 := by
  subst empar eepar erho eb1
  grind

/-- The parametric expressions for the energy and the half-gap satisfy the squared level equation in the form (epar − mpar) rho² = epar + mpar. -/
theorem parametric_solution_satisfies_squared_level_equation (x b1 rho epar mpar : ℝ) (hx : 0 < x) (hne : sin x ≠ 0) (hne1 : rho ≠ 0)
    (eb1 : b1 = sin x / x ^ 2 - cos x / x) (erho : rho = b1 * x / sin x)
    (eepar : epar = x * (rho + 1 / rho) / 2) (empar : mpar = x * (rho - 1 / rho) / 2) :
    (epar - mpar) * rho ^ 2 = epar + mpar := by
  subst empar eepar erho eb1
  grind

/-- For x > 0, the derivative of j₁ with respect to x plus 2j₁(x)/x equals j₀(x). -/
theorem deriv_bessel_one_add_two_mul_div_eq_bessel_zero (x b1 : ℝ) (hx : 0 < x) (eb1 : b1 = sin x / x ^ 2 - cos x / x) :
    deriv (fun x ↦ sin x / x ^ 2 - cos x / x) x + 2 * b1 / x = sin x / x := by
  subst eb1
  have hder : HasDerivAt (fun x ↦ sin x / x ^ 2 - cos x / x) _ x :=
    ((hasDerivAt_id' _).sin.fun_div ((hasDerivAt_id' _).fun_pow 2) (by positivity)).fun_sub ((hasDerivAt_id' _).cos.fun_div (hasDerivAt_id' _) (by positivity))
  rw [hder.deriv]
  field_simp
  ring

end LowestElectronLevelOfADirac
